import Mathlib

/-!
# Linear response of an electrode to a small current step with double-layer charging

A constant current density j > 0 (oxidation positive) is imposed on a planar electrode at equilibrium with a dissolved one-electron couple O/R. It charges a constant double-layer capacitance C per area and drives a Butler–Volmer reaction with semi-infinite linear diffusion. The step is small.

Kinetics: al is the transfer coefficient; uR and uO are the surface concentration changes of R and O divided by their initial concentrations; v = Fη/(RT), with overpotential η; ee scales uR, uO and v together.

Response: R_ct is the charge-transfer resistance times area, S/√s the diffusion term added to it, s the Laplace variable of time t, and τ = R_ct·C. Then q = √(sτ) and k = S·√(C/R_ct). The decaying part of η/(j·R_ct) is 2k/π times the integral over x from 0 to ∞ of exp(−x²t/τ)·(k² − 2 + x²)/((1 − x²)² + k²x²).
-/

open Real

namespace LinearResponseOfAnElectrodeTo

/-- The Butler–Volmer current density divided by the exchange current density has the derivative uR − uO + v with respect to the perturbation scale ee at ee = 0. -/
theorem butler_volmer_first_order_coefficient (al v uR uO : ℝ) (hal : 0 < al) (hv : 0 < v) :
    deriv (fun ee ↦ (1 + ee * uR) * exp ((1 - al) * ee * v) - (1 + ee * uO) * exp ((-al) * ee * v)) 0 = uR - uO + v := by
  have hder : HasDerivAt (fun ee ↦ (1 + ee * uR) * exp ((1 - al) * ee * v) - (1 + ee * uO) * exp ((-al) * ee * v)) _ 0 :=
    ((((hasDerivAt_id' _).mul_const uR).const_add 1).fun_mul (((hasDerivAt_id' _).const_mul (1 - al)).mul_const v).exp).fun_sub ((((hasDerivAt_id' _).mul_const uO).const_add 1).fun_mul (((hasDerivAt_id' _).const_mul (-al)).mul_const v).exp)
  rw [hder.deriv]
  simp
  ring

/-- The Laplace transform of η/(j·R_ct) with respect to t/τ, (q + k)/(q³(1 + kq + q²)), equals the sum of k/q³, (1 − k²)/q² and a remainder with denominator q(1 + kq + q²). -/
theorem transformed_response_decomposition (q k : ℝ) (hq : 0 < q) (hk : 0 < k) :
    (q + k) / (q ^ 3 * (1 + k * q + q ^ 2)) = k / q ^ 3 + (1 - k ^ 2) / q ^ 2 + (k * (k ^ 2 - 2) + (k ^ 2 - 1) * q) / (q * (1 + k * q + q ^ 2)) := by
  field_simp
  ring

/-- In the integral for the decaying part of the response, x² times the numerator k² − 2 + x² equals the denominator (1 − x²)² + k²x² minus 1. -/
theorem sq_mul_decay_numerator_eq_denominator_sub_one (x k : ℝ) (hx : 0 < x) (hk : 0 < k) :
    x ^ 2 * (k ^ 2 - 2 + x ^ 2) = (1 - x ^ 2) ^ 2 + k ^ 2 * x ^ 2 - 1 := by
  ring

end LinearResponseOfAnElectrodeTo
